import Mathlib

/-!
# Cubic cancellation and central stability of a string between two electrodes

A grounded rigid plate hangs between two tensioned, massless string segments that obey Hooke's law. It moves sideways between two fixed electrodes held at equal voltage relative to the plate, and the gaps are parallel-plate capacitors without fringe fields.

l is the length of each segment and g the distance from the plate to each electrode, both with the plate centred. Y/l is the axial stiffness of each segment. z = x²/g², where x is the sideways displacement of the plate. The electrode force per displacement is its small-displacement value times 1/(1 − z)².

With T₀ the tension at x = 0, V⁎ the voltage that cancels the cubic term of the restoring force, and V_c the voltage at which the linear stiffness of the centred plate vanishes, V⁎²/V_c² = (Y − T₀)g²l/(4T₀l³).
-/

open Real

namespace CubicCancellationAndCentralStabilityOf

/-- At the tension T₀ = Yg²/(4l² + g²), the squared ratio of the voltage that cancels the cubic term to the voltage at which the linear stiffness vanishes equals 1. -/
theorem voltage_ratio_sq_eq_one_at_threshold_tension (g l Y : ℝ) (hg : 0 < g) (hl : 0 < l) (hY : 0 < Y) :
    (Y - Y * g ^ 2 / (4 * l ^ 2 + g ^ 2)) * g ^ 2 * l / (4 * (Y * g ^ 2 / (4 * l ^ 2 + g ^ 2)) * l ^ 3) = 1 := by
  field_simp
  ring

/-- The electrode force factor 1/(1 − z)² minus its first-order expansion 1 + 2z equals z²(3 − 2z)/(1 − z)², for positive z other than 1. -/
theorem electrode_force_factor_sub_linear_expansion (z : ℝ) (hz : 0 < z) (hne : (1 - z) ^ 2 ≠ 0) :
    1 / (1 - z) ^ 2 - 1 - 2 * z = z ^ 2 * (3 - 2 * z) / (1 - z) ^ 2 := by
  grind

end CubicCancellationAndCentralStabilityOf
